import Mathlib

/-!
# Gaussian-process energy surface from one energy and its gradient

An energy surface is modelled as a Gaussian process with constant prior mean and squared-exponential covariance. For configurations with two coordinates, (xa, xb) and (ya, yb), this kernel is kf = ss²·exp(−((xa−ya)²+(xb−yb)²)/(2·ls²)), with energy scale ss and length scale ls. Its partial derivatives with respect to xa and ya are kxa and kya.

One noise-free evaluation gives the energy Ez and a gradient of magnitude gg. The following is taken as given. With prior mean Ez+Δ, the posterior mean at distance t along the force is Ez+Δ−(Δ+gg·t)·exp(−t²/(2·ls²)). Its minimum lies at the positive t satisfying Δ = gg·(ls²−t²)/t, hence at t = ls for Δ = 0. If the underlying energy is quadratic with positive curvature kk along the gradient, its line minimum lies at t = gg/kk.
-/

open Real

namespace GaussianProcessEnergySurfaceFromOne

/-- The derivative of the squared-exponential kernel with respect to the coordinate ya of the second configuration is (xa − ya)/ls² times the kernel. -/
theorem kernel_derivative_in_second_configuration (xa xb ya yb ls ss kf kya : ℝ) (hls : 0 < ls) (hss : 0 < ss)
    (ekf : kf = ss ^ 2 * exp ((-((xa - ya) ^ 2 + (xb - yb) ^ 2)) / (2 * ls ^ 2)))
    (ekya : kya = deriv (fun ya ↦ ss ^ 2 * exp ((-((xa - ya) ^ 2 + (xb - yb) ^ 2)) / (2 * ls ^ 2))) ya) :
    kya = (xa - ya) / ls ^ 2 * kf := by
  subst ekya ekf
  have hder : HasDerivAt (fun ya ↦ ss ^ 2 * exp ((-((xa - ya) ^ 2 + (xb - yb) ^ 2)) / (2 * ls ^ 2))) _ ya :=
    (((((hasDerivAt_id' _).const_sub xa).fun_pow 2).add_const ((xb - yb) ^ 2)).fun_neg.div_const (2 * ls ^ 2)).exp.const_mul (ss ^ 2)
  rw [hder.deriv]
  ring

/-- The derivative of the squared-exponential kernel with respect to the coordinate xa of the first configuration is −(xa − ya)/ls² times the kernel. -/
theorem kernel_derivative_in_first_configuration (xa xb ya yb ls ss kf kxa : ℝ) (hls : 0 < ls) (hss : 0 < ss)
    (ekf : kf = ss ^ 2 * exp ((-((xa - ya) ^ 2 + (xb - yb) ^ 2)) / (2 * ls ^ 2)))
    (ekxa : kxa = deriv (fun xa ↦ ss ^ 2 * exp ((-((xa - ya) ^ 2 + (xb - yb) ^ 2)) / (2 * ls ^ 2))) xa) :
    kxa = (-(xa - ya)) / ls ^ 2 * kf := by
  subst ekxa ekf
  have hder : HasDerivAt (fun xa ↦ ss ^ 2 * exp ((-((xa - ya) ^ 2 + (xb - yb) ^ 2)) / (2 * ls ^ 2))) _ xa :=
    (((((hasDerivAt_id' _).sub_const ya).fun_pow 2).add_const ((xb - yb) ^ 2)).fun_neg.div_const (2 * ls ^ 2)).exp.const_mul (ss ^ 2)
  rw [hder.deriv]
  ring

/-- With offset Δ = 0, the posterior mean at distance ls along the force equals Ez − gg·ls·exp(−1/2). -/
theorem posterior_mean_at_one_kernel_length_for_zero_offset (Ez ls gg : ℝ) (hls : 0 < ls) (hgg : 0 < gg) :
    Ez + 0 - (0 + gg * ls) * exp ((-ls ^ 2) / (2 * ls ^ 2)) = Ez - gg * ls * exp ((-1) / 2) := by
  field_simp
  ring

/-- The prior-mean offset gg·(ls² − t²)/t, evaluated at the line minimum t = gg/kk of the quadratic energy, equals kk·ls² − gg²/kk. -/
theorem prior_mean_offset_for_step_to_line_minimum (ls gg kk : ℝ) (hls : 0 < ls) (hgg : 0 < gg) (hkk : 0 < kk) :
    gg * (ls ^ 2 - (gg / kk) ^ 2) / (gg / kk) = kk * ls ^ 2 - gg ^ 2 / kk := by
  field_simp

end GaussianProcessEnergySurfaceFromOne
